import Mathlib

/-!
# Thermally activated phase slips in a thin superconducting wire

A thin superconducting wire below its transition temperature changes its phase by ±2π by thermally crossing a high barrier, a Ginzburg–Landau kink. Position z is measured from the kink's core in units of √2ξ, with ξ the coherence length. The phase is pinned at the left end, z = −A. Phase-direction fluctuations about the kink are governed by H_b = −d²/dz² − 2 sech²z.

The symbol df is the zero-current barrier ΔF, kt the thermal energy k_BT, hb the reduced Planck constant ħ, q the elementary charge, J the current, and om the frequency Ω, where Ω/2π is the rate prefactor for one direction. With the current-even part of the rates fixed at its zero-current value, the slip rates are taken as Γ± = (om/2π) exp[−(df ∓ 2π·hb·J/(4q))/kt]. The mean voltage is V = (hb/(2q))·2π(Γ₊ − Γ₋).
-/

open Real

namespace ThermallyActivatedPhaseSlipsInA

/-- The combination y(z) = tanh A (1 − z tanh z) + (1 − A tanh A) tanh z, used for the phase fluctuations about the kink, vanishes at the pinned end z = −A. -/
theorem phase_fluctuation_solution_vanishes_at_left_end (A : ℝ) (hA : 0 < A) :
    tanh A * (1 - (-A) * tanh (-A)) + (1 - A * tanh A) * tanh (-A) = 0 := by
  simp
  ring

/-- For the given slip rates, the derivative of the mean voltage with respect to the current at zero current is the resistance R = πħ²Ω/(2q²k_BT) · exp(−ΔF/k_BT). -/
theorem zero_current_resistance_from_slip_rates (df kt hb om q : ℝ) (hdf : 0 < df) (hkt : 0 < kt) (hhb : 0 < hb) (hom : 0 < om)
    (hq : 0 < q) :
    deriv (fun J ↦ hb / (2 * q) * 2 * π * (om / (2 * π) * exp ((-(df - 2 * π * hb * J / (4 * q))) / kt) - om / (2 * π) * exp ((-(df + 2 * π * hb * J / (4 * q))) / kt))) 0 = π * hb ^ 2 * om / (2 * q ^ 2 * kt) * exp ((-df) / kt) := by
  have hder : HasDerivAt (fun J ↦ hb / (2 * q) * 2 * π * (om / (2 * π) * exp ((-(df - 2 * π * hb * J / (4 * q))) / kt) - om / (2 * π) * exp ((-(df + 2 * π * hb * J / (4 * q))) / kt))) _ 0 :=
    (((((((hasDerivAt_id' _).const_mul (2 * π * hb)).div_const (4 * q)).const_sub df).fun_neg.div_const kt).exp.const_mul (om / (2 * π))).fun_sub ((((((hasDerivAt_id' _).const_mul (2 * π * hb)).div_const (4 * q)).const_add df).fun_neg.div_const kt).exp.const_mul (om / (2 * π)))).const_mul (hb / (2 * q) * 2 * π)
  rw [hder.deriv]
  grind

end ThermallyActivatedPhaseSlipsInA
